import Mathlib

/-!
# Gap labels and child fluxes of clusters in the Hofstadter spectrum

Electrons hop on a square lattice with flux al per cell, in units of h/e. A spectral gap with integer labels s, t is taken to have filling s + t·al per site. For al < 1/2, the lower, central and upper clusters of bands hold al, 1−2·al and al states per site. The outer clusters are assigned the child flux 1/al − Nn and the central cluster al/(1−2·al) − Mm, where Nn and Mm stand for the integer parts of 1/al and al/(1−2·al). A flux written as a continued fraction is 1/(a₁ + y), with first partial quotient a₁ and tail y; aone denotes a₁−2. The theorems are algebraic identities stated for positive real values of all variables, although physical gap labels can also be zero or negative.
-/

open Real

namespace GapLabelsAndChildFluxesOf

/-- For positive s, t, Nn and al, the filled fraction (s + t·al)/al of the lower cluster equals s′ + t′·(1/al − Nn), with child labels s′ = t + Nn·s and t′ = s. -/
theorem lower_cluster_filling_in_child_flux (s t Nn al : ℝ) (hs : 0 < s) (ht : 0 < t) (hNn : 0 < Nn) (hal : 0 < al) :
    (s + t * al) / al = t + Nn * s + s * (1 / al - Nn) := by
  field_simp
  ring

/-- For positive al with 1 − 2·al ≠ 0, the reciprocal of the central cluster's number of states per site, 1/(1 − 2·al), equals 1 + 2β, where β = al/(1 − 2·al). -/
theorem inverse_central_cluster_weight (al : ℝ) (hal : 0 < al) (hne : 1 - 2 * al ≠ 0) :
    1 / (1 - 2 * al) = 1 + 2 * al / (1 - 2 * al) := by
  field_simp
  ring

/-- For positive s, t, Mm and al with 1 − 2·al ≠ 0, the filled fraction (s + t·al − al)/(1 − 2·al) of the central cluster equals s′ + t′·(al/(1 − 2·al) − Mm), with child labels t′ = 2s + t − 1 and s′ = s + Mm·t′. -/
theorem central_cluster_filling_in_child_flux (s t Mm al : ℝ) (hs : 0 < s) (ht : 0 < t) (hMm : 0 < Mm) (hal : 0 < al)
    (hne : 1 - 2 * al ≠ 0) :
    (s + t * al - al) / (1 - 2 * al) = s + Mm * (2 * s + t - 1) + (2 * s + t - 1) * (al / (1 - 2 * al) - Mm) := by
  grind

/-- For a flux α = 1/(aone + 2 + y) with aone and y positive, α/(1 − 2α) equals 1/(aone + y): the first partial quotient drops by two and the tail is unchanged. -/
theorem central_map_lowers_first_partial_quotient_by_two (y aone : ℝ) (hy : 0 < y) (haone : 0 < aone) (hne : 1 - 2 * (1 / (aone + 2 + y)) ≠ 0) :
    1 / (aone + 2 + y) / (1 - 2 * (1 / (aone + 2 + y))) = 1 / (aone + y) := by
  grind

/-- For a flux α = 1/(2 + y) with y positive, α/(1 − 2α) equals 1/y, the reciprocal of the tail. -/
theorem central_map_at_first_partial_quotient_two (y : ℝ) (hy : 0 < y) (hne : 1 - 2 * (1 / (2 + y)) ≠ 0) :
    1 / (2 + y) / (1 - 2 * (1 / (2 + y))) = 1 / y := by
  grind

/-- For positive y, the complement 1 − α of the flux α = 1/(1 + y) equals 1/(1 + 1/y). -/
theorem complement_of_flux_with_first_partial_quotient_one (y : ℝ) (hy : 0 < y) :
    1 - 1 / (1 + y) = 1 / (1 + 1 / y) := by
  field_simp
  ring

end GapLabelsAndChildFluxesOf
